import Mathlib

/-!
# Closing times of a tapered through-silicon via during film growth

A round, straight-walled via is filled by a film growing on its wall. The wall is taken as nearly vertical, so the open radius shrinks at the local growth rate, which is constant in time. Depth is counted downward from the mouth; H is the total depth of the via and u is depth divided by H. The mouth has initial radius r0 and growth rate v0. The ratio of floor to mouth is q for the initial radius and g for the growth rate (the step coverage). The initial radius at depth u is r0 (1 − (1 − q) u). The growth rate is v0 (1 − (1 − g) u), or v0 (1 − (1 − g) u (2 − u)) for the curved profile. The time since growth began is tt. The closing time at a given depth is the initial radius divided by the growth rate there, for uninterrupted growth.
-/

open Real

namespace ClosingTimesOfATaperedThrough

/-- For the linear rate profile, the closing time at depth u is the mouth closing time r0/v0 plus the difference between the floor and mouth closing times multiplied by the weight g u / (1 − (1 − g) u). -/
theorem closing_time_eq_mouth_time_add_weighted_difference (r0 v0 q g u : ℝ) (hr0 : 0 < r0) (hv0 : 0 < v0) (hq : 0 < q) (hg : 0 < g) (hu : 0 < u)
    (hne : v0 * (1 - (1 - g) * u) ≠ 0) (hne1 : 1 - (1 - g) * u ≠ 0) :
    r0 * (1 - (1 - q) * u) / (v0 * (1 - (1 - g) * u)) = r0 / v0 + (q * r0 / (g * v0) - r0 / v0) * g * u / (1 - (1 - g) * u) := by
  grind

/-- The derivative of the weight g u / (1 − (1 − g) u) with respect to the relative depth u is g / (1 − (1 − g) u)². -/
theorem deriv_closing_time_weight (g u : ℝ) (hg : 0 < g) (hu : 0 < u) (hne : 1 - (1 - g) * u ≠ 0)
    (hne1 : (1 - (1 - g) * u) ^ 2 ≠ 0) :
    deriv (fun u ↦ g * u / (1 - (1 - g) * u)) u = g / (1 - (1 - g) * u) ^ 2 := by
  have hder : HasDerivAt (fun u ↦ g * u / (1 - (1 - g) * u)) _ u :=
    ((hasDerivAt_id' _).const_mul g).fun_div (((hasDerivAt_id' _).const_mul (1 - g)).const_sub 1) hne
  rw [hder.deriv]
  ring

/-- For the linear rate profile, the slope of the open radius with respect to actual depth at time tt is −r0 (1 − q)/H + (1 − g) v0 tt/H. -/
theorem wall_slope_at_time (r0 v0 H tt q g u : ℝ) (hr0 : 0 < r0) (hv0 : 0 < v0) (hH : 0 < H) (htt : 0 < tt)
    (hq : 0 < q) (hg : 0 < g) (hu : 0 < u) :
    deriv (fun u ↦ r0 * (1 - (1 - q) * u) - v0 * tt * (1 - (1 - g) * u)) u / H = (-r0) * (1 - q) / H + (1 - g) * v0 * tt / H := by
  have hder : HasDerivAt (fun u ↦ r0 * (1 - (1 - q) * u) - v0 * tt * (1 - (1 - g) * u)) _ u :=
    ((((hasDerivAt_id' _).const_mul (1 - q)).const_sub 1).const_mul r0).fun_sub ((((hasDerivAt_id' _).const_mul (1 - g)).const_sub 1).const_mul (v0 * tt))
  rw [hder.deriv]
  ring

/-- For the linear rate profile, the initial radius at depth u minus the film thickness that uninterrupted growth gives there by the mouth closing time r0/v0 equals r0 (q − g) u. -/
theorem radius_sub_film_thickness_at_mouth_closing (r0 q g u : ℝ) (hr0 : 0 < r0) (hq : 0 < q) (hg : 0 < g) (hu : 0 < u) :
    r0 * (1 - (1 - q) * u) - r0 * (1 - (1 - g) * u) = r0 * (q - g) * u := by
  ring

/-- For the curved rate profile, this gives the derivative, with respect to the relative depth u, of the closing time measured in units of the mouth closing time r0/v0. -/
theorem deriv_relative_closing_time_curved_profile (q g u : ℝ) (hq : 0 < q) (hg : 0 < g) (hu : 0 < u) (hne : 1 - (1 - g) * u * (2 - u) ≠ 0)
    (hne1 : (1 - (1 - g) * u * (2 - u)) ^ 2 ≠ 0) :
    deriv (fun u ↦ (1 - (1 - q) * u) / (1 - (1 - g) * u * (2 - u))) u = (2 * (1 - g) - (1 - q) - (1 - g) * u * (2 - (1 - q) * u)) / (1 - (1 - g) * u * (2 - u)) ^ 2 := by
  have hder : HasDerivAt (fun u ↦ (1 - (1 - q) * u) / (1 - (1 - g) * u * (2 - u))) _ u :=
    (((hasDerivAt_id' _).const_mul (1 - q)).const_sub 1).fun_div ((((hasDerivAt_id' _).const_mul (1 - g)).fun_mul ((hasDerivAt_id' _).const_sub 2)).const_sub 1) hne
  rw [hder.deriv]
  ring

end ClosingTimesOfATaperedThrough
